import Mathlib

/-!
# Auger capture with excitons: contact densities and lifetime

In a semiconductor with isotropic parabolic bands, centres capture holes by an Auger process whose rate is proportional to the electron density at the hole. Electrons and holes attract each other by an unscreened Coulomb force and can form excitons. Carriers are non-degenerate, and holes are few.

The ground-state exciton has radius b and binding energy W; its s levels have energy −W/q², with the quantum number q taken as a continuous variable. For an unbound pair, y is 2π divided by the product of relative wave number and exciton radius.

The density of unbound electrons is nn, and kap is the exciton density divided by the product of the unbound electron and hole densities. V is π times the cubed exciton radius, so 1/V is the electron density at the hole in an exciton. The thermally averaged contact density of unbound pairs, relative to uncorrelated ones, is s.
-/

open Real

namespace AugerCaptureWithExcitonsContactDensities

/-- The contact density 1/(πb³q³) of an exciton s level, divided by the derivative of the level energy −W/q² with respect to q, equals 1/(2πb³W). The result is the same for every positive q. -/
theorem s_level_contact_density_per_energy (b q W : ℝ) (hb : 0 < b) (hq : 0 < q) (hW : 0 < W)
    (hne : deriv (fun q ↦ (-W) / q ^ 2) q ≠ 0) :
    1 / (π * b ^ 3 * q ^ 3) / deriv (fun q ↦ (-W) / q ^ 2) q = 1 / (2 * π * b ^ 3 * W) := by
  have hder : HasDerivAt (fun q ↦ (-W) / q ^ 2) _ q :=
    (hasDerivAt_const _ (-W)).fun_div ((hasDerivAt_id' _).fun_pow 2) (by positivity)
  rw [hder.deriv]
  field_simp
  ring

/-- The Sommerfeld factor y/(1 − e⁻ʸ) of an unbound pair is the sum of y and y/(eʸ − 1). -/
theorem sommerfeld_factor_split (y : ℝ) (hy : 0 < y) (hne : 1 - exp (-y) ≠ 0) (hne1 : exp y - 1 ≠ 0) :
    y / (1 - exp (-y)) = y + y / (exp y - 1) := by
  simp only [Real.exp_add, Real.exp_sub, Real.exp_neg]
  field_simp
  ring

/-- The inverse hole lifetime, taken as nn(s + kap/V)/(1 + nn·kap) up to a constant factor, has the logarithmic slope 1/(1 + nn·kap) in the electron density nn, with kap, V and s held fixed. -/
theorem inverse_lifetime_log_slope (kap V s nn : ℝ) (hkap : 0 < kap) (hV : 0 < V) (hs : 0 < s) (hnn : 0 < nn) :
    nn * deriv (fun nn ↦ log (nn * (s + kap / V) / (1 + nn * kap))) nn = 1 / (1 + nn * kap) := by
  have hder : HasDerivAt (fun nn ↦ log (nn * (s + kap / V) / (1 + nn * kap))) _ nn :=
    (((hasDerivAt_id' _).mul_const (s + kap / V)).fun_div (((hasDerivAt_id' _).mul_const kap).const_add 1) (by positivity)).log (by positivity)
  rw [hder.deriv]
  field_simp
  ring

end AugerCaptureWithExcitonsContactDensities
